import Mathlib

/-!
# Anode hole injection: electron energy gain and hole tunnelling in an oxide film

Electrons cross an SiO₂ film in a uniform field and create holes in the anode, which can tunnel back through the oxide.

In the first theorem, x is the distance an electron has travelled in the oxide conduction band, f the force of the field on it, and s its energy relaxation length. It starts with zero kinetic energy W, gains f per unit length and loses W/s.

A hole meets a triangular barrier of height Φ at the anode. Its WKB transmission, with prefactor one, is T = exp(−4x^(3/2)/3). Here, in the second theorem, x is Φ divided by (ħf)^(2/3)/(2m)^(1/3), with m the hole's tunnelling mass.

In the third theorem, x is Φ/Φᵥ, where Φᵥ is the barrier for a hole at the anode's valence band edge. At fixed field, (−d ln T/dΦ)·(Φᵥ − Φ) is proportional to √x·(1 − x).
-/

open Real

namespace AnodeHoleInjectionElectronEnergyGain

/-- The kinetic energy W(x) = f·s·(1 − exp(−x/s)) satisfies dW/dx = f − W/s at every distance x > 0. -/
theorem kinetic_energy_satisfies_relaxation_equation (x f s : ℝ) (hx : 0 < x) (hf : 0 < f) (hs : 0 < s) :
    deriv (fun x ↦ f * s * (1 - exp ((-x) / s))) x = f - f * s * (1 - exp ((-x) / s)) / s := by
  have hder : HasDerivAt (fun x ↦ f * s * (1 - exp ((-x) / s))) _ x :=
    (((hasDerivAt_id' _).fun_neg.div_const s).exp.const_sub 1).const_mul (f * s)
  rw [hder.deriv]
  field_simp
  ring

/-- The negative logarithm of the hole transmission, −ln T = 4x^(3/2)/3, has the derivative 2√x with respect to the scaled barrier height x. -/
theorem deriv_neg_log_transmission_wrt_scaled_barrier (x : ℝ) (hx : 0 < x) :
    deriv (fun x ↦ 4 * (√x) ^ 3 / 3) x = 2 * √x := by
  have hder : HasDerivAt (fun x ↦ 4 * (√x) ^ 3 / 3) _ x :=
    ((((hasDerivAt_id' _).sqrt (by positivity)).fun_pow 3).const_mul 4).div_const 3
  rw [hder.deriv]
  field_simp
  ring

/-- The derivative of √x·(1 − x) with respect to the barrier ratio x = Φ/Φᵥ is (1 − 3x)/(2√x). -/
theorem deriv_slope_energy_product_wrt_barrier_ratio (x : ℝ) (hx : 0 < x) :
    deriv (fun x ↦ √x * (1 - x)) x = (1 - 3 * x) / (2 * √x) := by
  have hder : HasDerivAt (fun x ↦ √x * (1 - x)) _ x :=
    ((hasDerivAt_id' _).sqrt (by positivity)).fun_mul ((hasDerivAt_id' _).const_sub 1)
  rw [hder.deriv]
  field_simp
  rw [Real.sq_sqrt (by positivity)]
  ring

end AnodeHoleInjectionElectronEnergyGain
